import Mathlib

/-!
# Dislocation load ratio of a SiGe/Si stack: dependence on depth and layer thicknesses

A coherent stack on Si (001) has periods of SiGe (thickness aa, misfit ff) topped by unstrained Si (thickness ss), under a Si cap of thickness tt. Elasticity is linear, isotropic and uniform. A gliding threading dislocation lays a misfit segment at depth z. The load ratio, work gained over line energy, is S/(KK·Λ(z)), where S is the misfit integrated down to z, Λ(z) = log(z/bb)+1, and bb is the Burgers vector's length. The length KK is bb(1−ν·cos²θ)/(8π(1+ν)·cosλ), with Poisson ratio ν and angles θ, λ from the Burgers vector to the segment and its in-plane normal. The base of the nn-th SiGe layer from the top has depth tt+nn(aa+ss) and S = nn·aa·ff; nn is treated as continuous. R is the load ratio at the base of an uncapped stack of nn periods.
-/

open Real

namespace DislocationLoadRatioOfASige

/-- At the base of the nn-th SiGe layer, at depth z = tt + nn(aa + ss), the load ratio is proportional to nn/Λ(z). The logarithm of this quantity has the derivative 1/nn − (aa + ss)/(z·Λ(z)) with respect to nn. -/
theorem log_load_ratio_deriv_layer_index (bb tt aa ss nn : ℝ) (hbb : 0 < bb) (htt : 0 < tt) (haa : 0 < aa) (hss : 0 < ss)
    (hnn : 0 < nn) (hne : log ((tt + nn * (aa + ss)) / bb) + 1 ≠ 0)
    (hne1 : (tt + nn * (aa + ss)) * (log ((tt + nn * (aa + ss)) / bb) + 1) ≠ 0) :
    deriv (fun nn ↦ log (nn / (log ((tt + nn * (aa + ss)) / bb) + 1))) nn = 1 / nn - (aa + ss) / ((tt + nn * (aa + ss)) * (log ((tt + nn * (aa + ss)) / bb) + 1)) := by
  have hder : HasDerivAt (fun nn ↦ log (nn / (log ((tt + nn * (aa + ss)) / bb) + 1))) _ nn :=
    ((hasDerivAt_id' _).fun_div ((((((hasDerivAt_id' _).mul_const (aa + ss)).const_add tt).div_const bb).log (by positivity)).add_const 1) hne).log (by positivity)
  rw [hder.deriv]
  field_simp

/-- For an uncapped stack of thickness H = nn(aa + ss), the response exponent of the load ratio to the SiGe thickness, aa·∂(log R)/∂aa, equals 1 − η/Λ(H), where η = aa/(aa + ss) is the SiGe share of a period. -/
theorem load_ratio_exponent_sige_thickness (ff KK bb aa ss nn : ℝ) (hff : 0 < ff) (hKK : 0 < KK) (hbb : 0 < bb) (haa : 0 < aa)
    (hss : 0 < ss) (hnn : 0 < nn) (hne : KK * (log (nn * (aa + ss) / bb) + 1) ≠ 0)
    (hne1 : log (nn * (aa + ss) / bb) + 1 ≠ 0) :
    aa * deriv (fun aa ↦ log (nn * aa * ff / (KK * (log (nn * (aa + ss) / bb) + 1)))) aa = 1 - aa / (aa + ss) / (log (nn * (aa + ss) / bb) + 1) := by
  have hder : HasDerivAt (fun aa ↦ log (nn * aa * ff / (KK * (log (nn * (aa + ss) / bb) + 1)))) _ aa :=
    ((((hasDerivAt_id' _).const_mul nn).mul_const ff).fun_div (((((((hasDerivAt_id' _).add_const ss).const_mul nn).div_const bb).log (by positivity)).add_const 1).const_mul KK) hne).log (by positivity)
  rw [hder.deriv]
  field_simp

/-- For an uncapped stack of thickness H = nn(aa + ss), the response exponent of the load ratio to the Si sheet thickness, ss·∂(log R)/∂ss, equals −(1 − η)/Λ(H), where η = aa/(aa + ss) is the SiGe share of a period. -/
theorem load_ratio_exponent_si_thickness (ff KK bb aa ss nn : ℝ) (hff : 0 < ff) (hKK : 0 < KK) (hbb : 0 < bb) (haa : 0 < aa)
    (hss : 0 < ss) (hnn : 0 < nn) (hne : KK * (log (nn * (aa + ss) / bb) + 1) ≠ 0)
    (hne1 : log (nn * (aa + ss) / bb) + 1 ≠ 0) :
    ss * deriv (fun ss ↦ log (nn * aa * ff / (KK * (log (nn * (aa + ss) / bb) + 1)))) ss = (-(1 - aa / (aa + ss))) / (log (nn * (aa + ss) / bb) + 1) := by
  have hder : HasDerivAt (fun ss ↦ log (nn * aa * ff / (KK * (log (nn * (aa + ss) / bb) + 1)))) _ ss :=
    ((hasDerivAt_const _ (nn * aa * ff)).fun_div (((((((hasDerivAt_id' _).const_add aa).const_mul nn).div_const bb).log (by positivity)).add_const 1).const_mul KK) hne).log (by positivity)
  rw [hder.deriv]
  field_simp
  ring

end DislocationLoadRatioOfASige
